import Mathlib

/-!
# Misfit and Strain of Boron-Doped SiGe on Silicon

A boron-doped SiGe layer grows coherently on unstrained silicon. Its relaxed lattice is cubic, of diamond structure with eight sites per cell, all occupied. Germanium fills the fraction x of the sites, boron y and silicon 1 − x − y. The relaxed lattice parameter is assumed linear in these fractions, with the coefficients aGe, aSi and aB, where aGe > aSi > aB. Here aSi is the lattice parameter of silicon, and aB describes boron on lattice sites, not a boron crystal.

The misfit f is the relaxed lattice parameter of the layer minus aSi, divided by aSi. Where f appears as a variable, it is positive. The relaxed lattice parameter is then aSi (1 + f). Q stands for (1 − aB/aSi) C/N, with C the number of boron atoms per volume of the relaxed layer and N = 8/aSi³ the site density of silicon.
-/

open Real

namespace MisfitAndStrainOfBoronDoped

/-- The misfit that follows from the linear lattice-parameter law is a germanium term proportional to x minus a boron term proportional to y. -/
theorem misfit_eq_germanium_term_sub_boron_term (x y aSi aGe aB : ℝ) (hx : 0 < x) (hy : 0 < y) (haSi : 0 < aSi) (haGe : 0 < aGe)
    (haB : 0 < aB) :
    ((1 - x - y) * aSi + x * aGe + y * aB) / aSi - 1 = x * (aGe / aSi - 1) - y * (1 - aB / aSi) := by
  field_simp
  ring

/-- The number of lattice sites per volume of the relaxed layer is that of silicon divided by (1 + f)³. -/
theorem layer_site_density_eq_silicon_site_density_div (aSi f : ℝ) (haSi : 0 < aSi) (hf : 0 < f) :
    8 / (aSi * (1 + f)) ^ 3 = 8 / aSi ^ 3 / (1 + f) ^ 3 := by
  field_simp

/-- The sum of the misfit f and the boron term Q (1 + f)³ has the derivative 1 + 3Q (1 + f)² with respect to f at constant Q. -/
theorem deriv_misfit_add_boron_term (f Q : ℝ) (hf : 0 < f) (hQ : 0 < Q) :
    deriv (fun f ↦ f + Q * (1 + f) ^ 3) f = 1 + 3 * Q * (1 + f) ^ 2 := by
  have hder : HasDerivAt (fun f ↦ f + Q * (1 + f) ^ 3) _ f :=
    (hasDerivAt_id' _).fun_add ((((hasDerivAt_id' _).const_add 1).fun_pow 3).const_mul Q)
  rw [hder.deriv]
  ring

/-- The in-plane strain of the layer with the in-plane lattice parameter of silicon, measured from the layer's own relaxed state, is −f/(1 + f). -/
theorem in_plane_strain_eq_neg_misfit_div (aSi f : ℝ) (haSi : 0 < aSi) (hf : 0 < f) :
    (aSi - aSi * (1 + f)) / (aSi * (1 + f)) = (-f) / (1 + f) := by
  field_simp
  ring

/-- The derivative of the in-plane strain −f/(1 + f) with respect to the misfit f is −1/(1 + f)². -/
theorem deriv_in_plane_strain_wrt_misfit (f : ℝ) (hf : 0 < f) :
    deriv (fun f ↦ (-f) / (1 + f)) f = (-1) / (1 + f) ^ 2 := by
  have hder : HasDerivAt (fun f ↦ (-f) / (1 + f)) _ f :=
    (hasDerivAt_id' _).fun_neg.fun_div ((hasDerivAt_id' _).const_add 1) (by positivity)
  rw [hder.deriv]
  ring

end MisfitAndStrainOfBoronDoped
